import Mathlib

/-!
# Pull-in of a parallel-plate actuator with a dielectric layer

A rigid conducting plate of mass ms on a spring of stiffness ks faces, over area As, a fixed parallel electrode coated with an uncharged dielectric of relative permittivity ers. A source holds the voltage Vs; fringing fields are neglected, and air has the vacuum permittivity es. The displacement xs is measured from the relaxed position towards the electrode; gs is the undeflected air gap, and the layer stops the plate at xs = gs. In the force theorem ts is the layer's actual thickness; in the voltage-ratio theorem ts is its equivalent thickness δ, the actual thickness divided by ers. Gs = gs + δ is the electrical gap, and xi = xs/Gs. Without acceleration, rest positions off the stop satisfy f(xi) = es·As·Vs²/(2·ks·Gs³), where f(xi) = xi·(1 − xi)². A constant acceleration acs adds the force ms·acs towards the electrode. All variables are positive.
-/

open Real

namespace PullInOfAParallelPlate

/-- Let C be the series capacitance of the air gap and a layer of actual thickness ts. Where the remaining electrical gap gs + ts/ers − xs is nonzero, the derivative of ½·C·Vs² with respect to xs at fixed voltage, which is the electrostatic force, equals es·As·Vs²/(2·(gs + ts/ers − xs)²). -/
theorem electrostatic_force_at_fixed_voltage (gs ts ers es As Vs xs : ℝ) (hgs : 0 < gs) (hts : 0 < ts) (hers : 0 < ers) (hes : 0 < es)
    (hAs : 0 < As) (hVs : 0 < Vs) (hxs : 0 < xs)
    (hne : 2 * ((gs - xs) / (es * As) + ts / (es * ers * As)) ≠ 0)
    (hne1 : 2 * (gs + ts / ers - xs) ^ 2 ≠ 0) :
    deriv (fun xs ↦ Vs ^ 2 / (2 * ((gs - xs) / (es * As) + ts / (es * ers * As)))) xs = es * As * Vs ^ 2 / (2 * (gs + ts / ers - xs) ^ 2) := by
  have hder : HasDerivAt (fun xs ↦ Vs ^ 2 / (2 * ((gs - xs) / (es * As) + ts / (es * ers * As)))) _ xs :=
    (hasDerivAt_const _ (Vs ^ 2)).fun_div (((((hasDerivAt_id' _).const_sub gs).div_const (es * As)).add_const (ts / (es * ers * As))).const_mul 2) hne
  rw [hder.deriv]
  field_simp
  ring

/-- For xs ≠ Gs, the negative derivative with respect to xs of the potential energy ½·ks·xs² − es·As·Vs²/(2·(Gs − xs)) at fixed voltage equals the electrostatic attraction es·As·Vs²/(2·(Gs − xs)²) minus the restoring force ks·xs of the spring. -/
theorem neg_potential_derivative_eq_net_force (es As Vs ks Gs xs : ℝ) (hes : 0 < es) (hAs : 0 < As) (hVs : 0 < Vs) (hks : 0 < ks)
    (hGs : 0 < Gs) (hxs : 0 < xs) (hne : 2 * (Gs - xs) ≠ 0) (hne1 : 2 * (Gs - xs) ^ 2 ≠ 0) :
    -deriv (fun xs ↦ ks * xs ^ 2 / 2 - es * As * Vs ^ 2 / (2 * (Gs - xs))) xs = es * As * Vs ^ 2 / (2 * (Gs - xs) ^ 2) - ks * xs := by
  have hder : HasDerivAt (fun xs ↦ ks * xs ^ 2 / 2 - es * As * Vs ^ 2 / (2 * (Gs - xs))) _ xs :=
    ((((hasDerivAt_id' _).fun_pow 2).const_mul ks).div_const 2).fun_sub ((hasDerivAt_const _ (es * As * Vs ^ 2)).fun_div (((hasDerivAt_id' _).const_sub Gs).const_mul 2) hne)
  rw [hder.deriv]
  field_simp
  ring

/-- The scaled load f(xi) = xi·(1 − xi)² that holds the plate at rest at xi has the derivative (1 − xi)·(1 − 3·xi) with respect to xi. -/
theorem equilibrium_load_derivative (xi : ℝ) (hxi : 0 < xi) :
    deriv (fun xi ↦ xi * (1 - xi) ^ 2) xi = (1 - xi) * (1 - 3 * xi) := by
  have hder : HasDerivAt (fun xi ↦ xi * (1 - xi) ^ 2) _ xi :=
    (hasDerivAt_id' _).fun_mul (((hasDerivAt_id' _).const_sub 1).fun_pow 2)
  rw [hder.deriv]
  ring

/-- The difference between the scaled pull-in load 4/27 and the equilibrium load f(xi) factors as (xi − 1/3)²·(4/3 − xi). -/
theorem pull_in_load_minus_equilibrium_load_factorization (xi : ℝ) (hxi : 0 < xi) :
    4 / 27 - xi * (1 - xi) ^ 2 = (xi - 1 / 3) ^ 2 * (4 / 3 - xi) := by
  ring

/-- With ts the equivalent thickness of the layer, the squared minimum voltage for contact, 2·ks·gs·ts²/(es·As), divided by the squared pull-in voltage, 8·ks·(gs + ts)³/(27·es·As), equals (27/4)·f(γ). Here γ = gs/(gs + ts) is the scaled travel to the stop. -/
theorem contact_to_pull_in_voltage_ratio_squared (gs ts es As ks : ℝ) (hgs : 0 < gs) (hts : 0 < ts) (hes : 0 < es) (hAs : 0 < As)
    (hks : 0 < ks) :
    2 * ks * gs * ts ^ 2 / (es * As) / (8 * ks * (gs + ts) ^ 3 / (27 * es * As)) = 27 / 4 * (gs / (gs + ts) * (1 - gs / (gs + ts)) ^ 2) := by
  field_simp
  ring

/-- The spring energy plus the potential energy −ms·acs·xs due to a constant acceleration equals the energy of the same spring centred at x₀ = ms·acs/ks, minus the constant ½·ks·x₀². -/
theorem constant_acceleration_shifts_spring_potential (ks ms acs xs : ℝ) (hks : 0 < ks) (hms : 0 < ms) (hacs : 0 < acs) (hxs : 0 < xs) :
    ks * xs ^ 2 / 2 - ms * acs * xs = ks * (xs - ms * acs / ks) ^ 2 / 2 - ks * (ms * acs / ks) ^ 2 / 2 := by
  field_simp
  ring

end PullInOfAParallelPlate
